import Mathlib

/-!
# Capture by an attractive −C₆/r⁶ tail: low-energy correction and incomplete absorption

Two distinguishable particles of reduced mass μ collide in a single channel with potential −C₆/r⁶ and are lost at short range. For complete absorption the s-wave scattering length is α − iβ, with α, β > 0; aa is α and bb is β, minus the imaginary part. The zero-energy rate coefficient is K₀ = 4πħβ/μ. At relative wave number k, the leading term of the effective-range expansion gives the s-wave rate coefficient K through K/K₀ = 1/((1 + kβ)² + (kα)²), up to relative corrections of order k².

For incomplete absorption, the core reflects the wave with complex amplitude η; p is the modulus |η| < 1, and the fraction absorbed per arrival is 1 − p². At zero energy the ratio g = K/K₀ depends on the phase of η, and its smallest value is (1 − p)/(1 + p). These formulas are taken as given.
-/

open Real

namespace CaptureByAnAttractiveCR

/-- For positive α and β, the derivative of the rate ratio 1/((1 + kβ)² + (kα)²) with respect to the wave number k equals −2β at k = 0. -/
theorem rate_ratio_slope_at_zero_wave_number (aa bb : ℝ) (haa : 0 < aa) (hbb : 0 < bb) (hne : (1 + 0 * bb) ^ 2 + (0 * aa) ^ 2 ≠ 0) :
    deriv (fun k ↦ 1 / ((1 + k * bb) ^ 2 + (k * aa) ^ 2)) 0 = (-2) * bb := by
  have hder : HasDerivAt (fun k ↦ 1 / ((1 + k * bb) ^ 2 + (k * aa) ^ 2)) _ 0 :=
    (hasDerivAt_const _ 1).fun_div (((((hasDerivAt_id' _).mul_const bb).const_add 1).fun_pow 2).fun_add (((hasDerivAt_id' _).mul_const aa).fun_pow 2)) (by positivity)
  rw [hder.deriv]
  ring

/-- For a reflection amplitude of modulus p > 0 and the rate ratio g = (1 − p)/(1 + p), the expression 4g/(1 + g)² equals the absorbed fraction 1 − p². -/
theorem absorbed_fraction_from_smallest_rate_ratio (p : ℝ) (hp : 0 < p) (hne : (1 + (1 - p) / (1 + p)) ^ 2 ≠ 0) :
    4 * ((1 - p) / (1 + p)) / (1 + (1 - p) / (1 + p)) ^ 2 = 1 - p ^ 2 := by
  field_simp
  ring

end CaptureByAnAttractiveCR
